import Mathlib

/-!
# Geometric phase around a Jahn-Teller intersection lifted by spin-orbit coupling

An electron in a trigonal defect's orbital doublet has linear Jahn-Teller coupling k and constant spin-orbit coupling ζ: H = a(σx cos φ + σy sin φ) + Dσz. Here a = kρ, with ρ and φ the distortion's radius and angle, and D = ±ζ for spin up or down. The energies are ±Ea, with Ea = √(a² + D²).

For uniform rotation at angular frequency ω, with w = ħω, the lower rotating-frame energy is −W, where W = √(a² + (D − w/2)²). One turn gives, besides the dynamical phase, π + 2π(W − Ea)/w, whose limit w → 0 is the geometric phase. The Berry curvature is phase per area.

At the lower sheet's trough radius, the pseudorotational levels are taken as B[m − (1 − d)/2]², with integer m, rotational constant B, and d = D/Ea there.
-/

open Real

namespace GeometricPhaseAroundAJahnTeller

/-- For a > 0, the adiabatic phase of the lower sheet, written as π + 2π dW/dw at w = 0, equals π(1 − D/Ea). -/
theorem adiabatic_phase_from_rotating_frame_energy (a D Ea : ℝ) (ha : 0 < a) (hne : Ea ≠ 0) (eEa : Ea = √(a ^ 2 + D ^ 2)) :
    π + 2 * π * deriv (fun w ↦ √(a ^ 2 + (D - w / 2) ^ 2)) 0 = π * (1 - D / Ea) := by
  subst eEa
  have hder : HasDerivAt (fun w ↦ √(a ^ 2 + (D - w / 2) ^ 2)) _ 0 :=
    (((((hasDerivAt_id' _).div_const 2).const_sub D).fun_pow 2).const_add (a ^ 2)).sqrt (by positivity)
  rw [hder.deriv]
  ring

/-- For a > 0, the derivative of the phase π(1 − D/√(a² + D²)) with respect to a, divided by 2πa, equals D/(2Ea³). This quotient is the Berry curvature of the lower sheet divided by k². -/
theorem scaled_curvature_from_radial_derivative_of_phase (a D Ea : ℝ) (ha : 0 < a) (hne : √(a ^ 2 + D ^ 2) ≠ 0) (hne1 : 2 * Ea ^ 3 ≠ 0)
    (eEa : Ea = √(a ^ 2 + D ^ 2)) :
    deriv (fun a ↦ π * (1 - D / √(a ^ 2 + D ^ 2))) a / (2 * π * a) = D / (2 * Ea ^ 3) := by
  subst eEa
  have hder : HasDerivAt (fun a ↦ π * (1 - D / √(a ^ 2 + D ^ 2))) _ a :=
    (((hasDerivAt_const _ D).fun_div ((((hasDerivAt_id' _).fun_pow 2).add_const (D ^ 2)).sqrt (by positivity)) hne).const_sub 1).const_mul π
  rw [hder.deriv]
  field_simp
  ring

/-- For d > 0, the pseudorotational level m = 1 lies above the level m = 0 by d, in units of B. -/
theorem splitting_of_pseudorotational_levels_one_and_zero (d : ℝ) (hd : 0 < d) :
    (1 - (1 - d) / 2) ^ 2 - ((1 - d) / 2) ^ 2 = d := by
  ring

end GeometricPhaseAroundAJahnTeller
